import Mathlib

/-!
# Anodic bonding: the field in the depletion layer and charging in two voltage steps

In anodic bonding, a voltage between silicon (anode) and glass (cathode side) sweeps mobile positive ions out of a glass layer next to the bonded interface. The layer has a sharp edge and keeps a uniform fixed charge density −rho, so rho is the magnitude of that density. The glass beyond the layer is neutral and, in the final state, free of field. Here x is the distance from the interface into the glass, w the width of the layer and ep the constant permittivity of the glass. The electric field counts as positive in the direction of increasing x.

The voltage can also be applied in two steps: first a·V, with 0 < a < 1, until the current has died away, then the full voltage V. Compared with applying V at once, this lowers the dissipated energy per unit area by √a·(1 − a)·Q·V, where Q is the final charge per unit area on the silicon.
-/

open Real

namespace AnodicBondingTheFieldInThe

/-- The electric field rho·(w − x)/ep satisfies Gauss's law for the depletion layer: the derivative of ep times this field with respect to x is the fixed charge density −rho. -/
theorem depletion_field_satisfies_gauss_law (x w rho ep : ℝ) (hx : 0 < x) (hw : 0 < w) (hrho : 0 < rho) (hep : 0 < ep) :
    deriv (fun x ↦ ep * (rho * (w - x) / ep)) x = -rho := by
  have hder : HasDerivAt (fun x ↦ ep * (rho * (w - x) / ep)) _ x :=
    ((((hasDerivAt_id' _).const_sub w).const_mul rho).div_const ep).const_mul ep
  rw [hder.deriv]
  field_simp

/-- The energy saved by charging in two steps, in units of Q·V, is √a·(1 − a), and its derivative with respect to the voltage fraction a is (1 − 3a)/(2√a). -/
theorem deriv_two_step_energy_saving (a : ℝ) (ha : 0 < a) :
    deriv (fun a ↦ √a * (1 - a)) a = (1 - 3 * a) / (2 * √a) := by
  have hder : HasDerivAt (fun a ↦ √a * (1 - a)) _ a :=
    ((hasDerivAt_id' _).sqrt (by positivity)).fun_mul ((hasDerivAt_id' _).const_sub 1)
  rw [hder.deriv]
  field_simp
  rw [Real.sq_sqrt (by positivity)]
  ring

end AnodicBondingTheFieldInThe
